import Mathlib

/-!
# Broken-symmetry energy and singlet–triplet gap of two silicon dangling bonds

Two silicon dangling bonds are modelled by two orthonormal orbitals at zero site energy, holding two electrons. The hopping matrix element is −t with t > 0, and U > 0 is the on-site repulsion. In the broken-symmetry Hartree–Fock determinant, the spin-up and spin-down electrons occupy mirror-image orbitals with overlap s, and the energy is −2ts + Us²/2. The model takes U > 2t, so that the overlap 2t/U is less than 1.

The symbol y stands for 4t²/U². In terms of y, the model's exact singlet–triplet gap is (U/2)(√(1 + 4y) − 1). Yamaguchi's formula, applied to the broken-symmetry determinant, estimates this gap as Uy/(1 + y). Comparing the two, with the square root removed by squaring, leads to the polynomials (1 + 4y)(1 + y)² and (1 + 3y)².
-/

open Real

namespace BrokenSymmetryEnergyAndSingletTriplet

/-- The derivative of the broken-symmetry energy −2ts + Us²/2 with respect to the orbital overlap s is zero at s = 2t/U. -/
theorem broken_symmetry_energy_stationary_at_overlap (t U : ℝ) (ht : 0 < t) (hU : 0 < U) :
    deriv (fun s ↦ (-2) * t * s + U * s ^ 2 / 2) (2 * t / U) = 0 := by
  have hder : HasDerivAt (fun s ↦ (-2) * t * s + U * s ^ 2 / 2) _ (2 * t / U) :=
    ((hasDerivAt_id' _).const_mul ((-2) * t)).fun_add ((((hasDerivAt_id' _).fun_pow 2).const_mul U).div_const 2)
  rw [hder.deriv]
  grind

/-- At the overlap s = 2t/U, the broken-symmetry energy equals −2t²/U. -/
theorem broken_symmetry_energy_at_stationary_overlap (t U : ℝ) (ht : 0 < t) (hU : 0 < U) :
    (-2) * t * (2 * t / U) + U * (2 * t / U) ^ 2 / 2 = (-2) * t ^ 2 / U := by
  field_simp
  ring

/-- In the comparison of the exact gap with Yamaguchi's estimate, the polynomial (1 + 4y)(1 + y)² minus (1 + 3y)² equals 4y³ for y > 0. -/
theorem gap_comparison_polynomial_difference (y : ℝ) (hy : 0 < y) :
    (1 + 4 * y) * (1 + y) ^ 2 - (1 + 3 * y) ^ 2 = 4 * y ^ 3 := by
  ring

end BrokenSymmetryEnergyAndSingletTriplet
